import Mathlib

/-!
# Isolation gained by adding a shunt device to an RF switch

The off arm of a CMOS single-pole double-throw switch is modelled, at angular frequency ω, by a series capacitance C_off followed by a resistance R_p from the output to ground, representing the conducting shunt device. Source and load both have impedance Z₀, and the other arm is disconnected. The theorems use the positive dimensionless quantities x = ωC_off·Z₀ and g = Z₀/R_p.

Current balance at the input and output nodes gives the transmission magnitude |S₂₁| = 2x/√((1+g)² + x²(2+g)²). Without the shunt device (g = 0) it is 2x/√(1+4x²). The shunt device therefore lowers the transmitted voltage by a factor M with M² = ((1+g)² + x²(2+g)²)/(1+4x²), which approaches 1+g for x ≪ 1. This expression for M² is taken as given; the theorems are algebraic steps in comparing M with 1+g.
-/

open Real

namespace IsolationGainedByAddingAShunt

/-- For positive x and g, the ratio M²/(1+g)² of the squared improvement factor to its squared small-x limit equals 1 − [x²/(1+4x²)]·g(4+3g)/(1+g)². -/
theorem squared_ratio_of_improvement_factor_to_its_limit (x g : ℝ) (hx : 0 < x) (hg : 0 < g) :
    ((1 + g) ^ 2 + x ^ 2 * (2 + g) ^ 2) / ((1 + 4 * x ^ 2) * (1 + g) ^ 2) = 1 - x ^ 2 / (1 + 4 * x ^ 2) * g * (4 + 3 * g) / (1 + g) ^ 2 := by
  field_simp
  ring

/-- For the factor g(4+3g)/(1+g)² in the correction to M²/(1+g)², with g > 0, three times the denominator minus the numerator equals 3 + 2g. -/
theorem three_times_denominator_minus_numerator_of_shunt_factor (g : ℝ) (hg : 0 < g) :
    3 * (1 + g) ^ 2 - g * (4 + 3 * g) = 3 + 2 * g := by
  ring

end IsolationGainedByAddingAShunt
